import Mathlib

/-!
# Tail exponent and moments of a Pearson IV implant profile

An ion-implant profile is modelled by the Pearson IV density f ∝ (1+y²)^(−m/2)·exp(ν·arctan y), y = t/w+u, whose tails fall as |t|^(−m). Here t is depth minus mean depth, w a width parameter, ν the asymmetry, r = m−2 and u = ν/r. For m > 5, sg is the standard deviation, g the skewness (gsq its square), and k or kur the kurtosis. Vm2, Vm3, Vm4 are the second, third and fourth central moments divided by w², w³, w⁴; their expressions in r and u are premises.

Abbreviations: ssym = u²/(1+u²), Asym = 10k−12g²−18, Csym = 4k−3g², Dsym = 2k−3g²−6.

Pearson's equation is d(ln f)/dt = (t−a)/(b₀+b₁t+b₂t²). Its coefficients fitted to the moments are taken as given: a = b₁ = −g·sg·(k+3)/Asym, b₀ = −Csym·sg²/Asym, b₂ = −Dsym/Asym = −1/m. The variables g, k, sg, r, u, w, t are assumed positive.
-/

open Real

namespace TailExponentAndMomentsOfA

/-- For Dsym ≠ 0, the tail exponent Asym/Dsym equals 5 + 3(g²+4)/Dsym. -/
theorem tail_exponent_eq_five_add (g k Asym Dsym : ℝ) (hg : 0 < g) (hk : 0 < k) (hne : Dsym ≠ 0)
    (eAsym : Asym = 10 * k - 12 * g ^ 2 - 18) (eDsym : Dsym = 2 * k - 3 * g ^ 2 - 6) :
    Asym / Dsym = 5 + 3 * (g ^ 2 + 4) / Dsym := by
  subst eDsym eAsym
  grind

/-- Csym equals 4 + g² plus four times k − g² − 1, the margin of the kurtosis over 1 + g². -/
theorem csym_in_terms_of_kurtosis_margin (g k Csym : ℝ) (hg : 0 < g) (hk : 0 < k) (eCsym : Csym = 4 * k - 3 * g ^ 2) :
    Csym = 4 * (k - g ^ 2 - 1) + 4 + g ^ 2 := by
  subst eCsym
  ring

/-- The three combinations of skewness and kurtosis satisfy Asym − 3·Dsym = Csym. -/
theorem asym_sub_three_dsym_eq_csym (g k Asym Csym Dsym : ℝ) (hg : 0 < g) (hk : 0 < k)
    (eAsym : Asym = 10 * k - 12 * g ^ 2 - 18) (eCsym : Csym = 4 * k - 3 * g ^ 2)
    (eDsym : Dsym = 2 * k - 3 * g ^ 2 - 6) :
    Asym - 3 * Dsym = Csym := by
  subst eDsym eCsym eAsym
  ring

/-- The combination Asym − 4·Dsym equals 2(k+3), whatever the skewness. -/
theorem asym_sub_four_dsym_eq_twice_kurtosis_add_six (g k Asym Dsym : ℝ) (hg : 0 < g) (hk : 0 < k) (eAsym : Asym = 10 * k - 12 * g ^ 2 - 18)
    (eDsym : Dsym = 2 * k - 3 * g ^ 2 - 6) :
    Asym - 4 * Dsym = 2 * (k + 3) := by
  subst eDsym eAsym
  ring

/-- With the fitted coefficients and Asym ≠ 0, the discriminant b₁² − 4b₀b₂ of Pearson's quadratic equals sg²·[g²(k+3)² − 4·Csym·Dsym]/Asym². -/
theorem pearson_discriminant_in_terms_of_moments (g k sg Asym Csym Dsym : ℝ) (hg : 0 < g) (hk : 0 < k) (hsg : 0 < sg) (hne : Asym ≠ 0)
    (hne1 : Asym ^ 2 ≠ 0) (eAsym : Asym = 10 * k - 12 * g ^ 2 - 18)
    (eCsym : Csym = 4 * k - 3 * g ^ 2) (eDsym : Dsym = 2 * k - 3 * g ^ 2 - 6) :
    (g * sg * (k + 3) / Asym) ^ 2 - 4 * (Csym * sg ^ 2 / Asym) * (Dsym / Asym) = sg ^ 2 * (g ^ 2 * (k + 3) ^ 2 - 4 * Csym * Dsym) / Asym ^ 2 := by
  subst eDsym eCsym eAsym
  field_simp

/-- Given the expressions for Vm2 and Vm3, with nonzero denominators, the squared skewness Vm3²/Vm2³ equals 16·ssym·(r−1)/(r−2)². -/
theorem skewness_squared_from_shape_parameters (r u Vm2 Vm3 gsq ssym : ℝ) (hr : 0 < r) (hu : 0 < u) (hne : r - 1 ≠ 0)
    (hne1 : (r - 1) * (r - 2) ≠ 0) (hne2 : Vm2 ^ 3 ≠ 0) (hne3 : (r - 2) ^ 2 ≠ 0)
    (eVm2 : Vm2 = (1 + u ^ 2) / (r - 1))
    (eVm3 : Vm3 = 4 * u * (1 + u ^ 2) / ((r - 1) * (r - 2))) (egsq : gsq = Vm3 ^ 2 / Vm2 ^ 3)
    (essym : ssym = u ^ 2 / (1 + u ^ 2)) :
    gsq = 16 * ssym * (r - 1) / (r - 2) ^ 2 := by
  subst essym egsq eVm3 eVm2
  field_simp
  ring

/-- Given the expressions for Vm2 and Vm4, with nonzero denominators, the kurtosis Vm4/Vm2² equals 3(r−1)(r−2+8·ssym)/[(r−2)(r−3)]. -/
theorem kurtosis_from_shape_parameters (r u Vm2 Vm4 kur ssym : ℝ) (hr : 0 < r) (hu : 0 < u) (hne : r - 1 ≠ 0)
    (hne1 : (r - 1) * (r - 2) * (r - 3) ≠ 0) (hne2 : Vm2 ^ 2 ≠ 0)
    (hne3 : (r - 2) * (r - 3) ≠ 0) (eVm2 : Vm2 = (1 + u ^ 2) / (r - 1))
    (eVm4 : Vm4 = 3 * (1 + u ^ 2) * ((r + 6) * (1 + u ^ 2) - 8) / ((r - 1) * (r - 2) * (r - 3)))
    (ekur : kur = Vm4 / Vm2 ^ 2) (essym : ssym = u ^ 2 / (1 + u ^ 2)) :
    kur = 3 * (r - 1) * (r - 2 + 8 * ssym) / ((r - 2) * (r - 3)) := by
  subst essym ekur eVm4 eVm2
  field_simp
  ring

/-- With m = r+2, the expression −(mt+2uw)/[(t+uw)²+w²] for d(ln f)/dt equals the right side of Pearson's equation with a = b₁ = −2uw/m, b₀ = −w²(1+u²)/m and b₂ = −1/m. -/
theorem log_slope_expression_has_pearson_form (r w u t : ℝ) (hr : 0 < r) (hw : 0 < w) (hu : 0 < u) (ht : 0 < t)
    (hne : (-w ^ 2) * (1 + u ^ 2) / (r + 2) - 2 * u * w * t / (r + 2) - t ^ 2 / (r + 2) ≠ 0) :
    (-((r + 2) * t + 2 * u * w)) / ((t + u * w) ^ 2 + w ^ 2) = (t + 2 * u * w / (r + 2)) / ((-w ^ 2) * (1 + u ^ 2) / (r + 2) - 2 * u * w * t / (r + 2) - t ^ 2 / (r + 2)) := by
  grind

/-- With m = r+2, the expression t(mt+2uw)/[(t+uw)²+w²] for the local exponent −d(ln f)/d(ln t) equals the tail exponent m minus [2(m−1)uwt + mw²(1+u²)]/[(t+uw)²+w²]. -/
theorem local_exponent_eq_tail_exponent_sub_correction (r w u t : ℝ) (hr : 0 < r) (hw : 0 < w) (hu : 0 < u) (ht : 0 < t) :
    t * ((r + 2) * t + 2 * u * w) / ((t + u * w) ^ 2 + w ^ 2) = r + 2 - (2 * (r + 1) * u * w * t + (r + 2) * w ^ 2 * (1 + u ^ 2)) / ((t + u * w) ^ 2 + w ^ 2) := by
  field_simp
  ring

end TailExponentAndMomentsOfA
